import Mathlib

/-!
# Algebraic steps for the small-wavevector density response of a metal with collisions

Free electrons with a filled Fermi sphere of radius k_F respond to a total potential of wavevector q and angular frequency ω. Collisions relax them at the rate γ towards a local equilibrium of the same density. The density response is built from a dynamic part at ω + iγ and a static part at zero frequency.

D is the energy difference E(k+q) − E(k) between the two electron states coupled by the potential. W stands in the place of ħ(ω + iγ), but is taken here as a positive real number. In the static part, t is k_z/k_F, the component of the electron wavevector along q in units of k_F, and x is q/(2k_F). D, t and x are taken as positive.
-/

open Real

namespace AlgebraicStepsForTheSmallWavevector

/-- The factor 1/(D(W − D)) equals the sum of the static energy denominator term 1/D and the dynamic one 1/(W − D), divided by W. -/
theorem relaxation_factor_split_into_static_and_dynamic_parts (D W : ℝ) (hD : 0 < D) (hW : 0 < W) (hne : D * (W - D) ≠ 0) (hne1 : W - D ≠ 0) :
    1 / (D * (W - D)) = (1 / D + 1 / (W - D)) / W := by
  field_simp
  ring

/-- The contribution 2D/(W² − D²) of an electron state to the dynamic response equals its expansion in odd powers of D up to D⁵ plus the exact remainder 2D⁷/(W⁶(W² − D²)). -/
theorem dynamic_response_term_expansion_with_exact_remainder (D W : ℝ) (hD : 0 < D) (hW : 0 < W) (hne : W ^ 2 - D ^ 2 ≠ 0)
    (hne1 : W ^ 6 * (W ^ 2 - D ^ 2) ≠ 0) :
    2 * D / (W ^ 2 - D ^ 2) = 2 * D / W ^ 2 + 2 * D ^ 3 / W ^ 4 + 2 * D ^ 5 / W ^ 6 + 2 * D ^ 7 / (W ^ 6 * (W ^ 2 - D ^ 2)) := by
  field_simp
  ring

/-- The integrand (1 − t²)/(t + x) of the static response equals a term (1 − x²)/(t + x), whose numerator does not depend on t, minus the linear term t − x. -/
theorem static_response_integrand_split (t x : ℝ) (ht : 0 < t) (hx : 0 < x) :
    (1 - t ^ 2) / (t + x) = (1 - x ^ 2) / (t + x) - (t - x) := by
  field_simp
  ring

end AlgebraicStepsForTheSmallWavevector
